import Mathlib

/-!
# The condensation window of a vapour in cylindrical pores

A porous solid is cooled in an ideal vapour (pressure pp, gas constant Rr). Its pores are long cylinders of radius aa. The liquid condensate has constant molar volume Vv, surface tension gg and contact angle th, obeying Young's law. dm is the molar chemical potential of vapour minus bulk liquid, z a meniscus's advance, x = aa/cos(th) its curvature radius, and Ee = 2·gg·Vv/x the molar capillary energy. Tn is the liquid's flat-surface condensation temperature and Hh its temperature-independent molar vaporization enthalpy, both at pp or, where ps appears, at the reference pressure ps. The condensation window is the temperature range with filled pores and a clear flat surface. rho is the inner radius of a uniform wall film with zero contact angle. A crystal on the flat surface has melting temperature Tmm and constant molar fusion enthalpy Ll.
-/

open Real

namespace TheCondensationWindowOfAVapour

/-- The derivative of the liquid column's Gibbs energy with respect to z, divided by the amount condensed per unit length π·aa²/Vv, equals −(dm + 2·gg·Vv/r), where r = aa/cos(th) is the meniscus radius. -/
theorem gibbs_energy_per_mole_of_meniscus_advance (z aa gg Vv th dm : ℝ) (hz : 0 < z) (haa : 0 < aa) (hgg : 0 < gg) (hVv : 0 < Vv)
    (hth : 0 < th) (hne : aa / cos th ≠ 0) (hne1 : cos th ≠ 0) :
    deriv (fun z ↦ (-dm) * π * aa ^ 2 * z / Vv - 2 * π * aa * z * gg * cos th) z / (π * aa ^ 2 / Vv) = -(dm + 2 * gg * Vv / (aa / cos th)) := by
  have hder : HasDerivAt (fun z ↦ (-dm) * π * aa ^ 2 * z / Vv - 2 * π * aa * z * gg * cos th) _ z :=
    (((hasDerivAt_id' _).const_mul ((-dm) * π * aa ^ 2)).div_const Vv).fun_sub ((((hasDerivAt_id' _).const_mul (2 * π * aa)).mul_const gg).mul_const (cos th))
  rw [hder.deriv]
  field_simp
  ring

/-- At the pore filling temperature Tc = Tn·(1 + 2·gg·Vv/(x·Hh)), the Clausius–Clapeyron exponent (Hh/Rr)·(1/Tc − 1/Tn) equals the Kelvin exponent −2·gg·Vv/(x·Rr·Tc). -/
theorem clausius_clapeyron_exponent_eq_kelvin_exponent_at_filling_temperature (x gg Vv Tn Hh Rr : ℝ) (hx : 0 < x) (hgg : 0 < gg) (hVv : 0 < Vv) (hTn : 0 < Tn)
    (hHh : 0 < Hh) (hRr : 0 < Rr) :
    Hh / Rr * (1 / (Tn * (1 + 2 * gg * Vv / (x * Hh))) - 1 / Tn) = (-2) * gg * Vv / (x * Rr * Tn * (1 + 2 * gg * Vv / (x * Hh))) := by
  field_simp
  ring

/-- With the molar entropy of vaporization S = Hh/Tn + Rr·ln(ps/pp), the pressure pp times the derivative of the window width Ee/S with respect to pp equals Rr·Ee/S². -/
theorem window_width_derivative_in_log_pressure (Tn Hh Ee Rr pp ps : ℝ) (hTn : 0 < Tn) (hHh : 0 < Hh) (hEe : 0 < Ee) (hRr : 0 < Rr)
    (hpp : 0 < pp) (hps : 0 < ps) (hne : Hh / Tn + Rr * log (ps / pp) ≠ 0)
    (hne1 : (Hh / Tn + Rr * log (ps / pp)) ^ 2 ≠ 0) :
    pp * deriv (fun pp ↦ Ee / (Hh / Tn + Rr * log (ps / pp))) pp = Rr * Ee / (Hh / Tn + Rr * log (ps / pp)) ^ 2 := by
  have hder : HasDerivAt (fun pp ↦ Ee / (Hh / Tn + Rr * log (ps / pp))) _ pp :=
    (hasDerivAt_const _ Ee).fun_div (((((hasDerivAt_const _ ps).fun_div (hasDerivAt_id' _) (by positivity)).log (by positivity)).const_mul Rr).const_add (Hh / Tn)) hne
  rw [hder.deriv]
  field_simp
  ring

/-- The Gibbs energy per unit length of the wall film, measured from the empty pore, has the derivative 2π·(gg + rho·dm/Vv) with respect to the inner radius rho. -/
theorem film_energy_derivative_in_inner_radius (aa gg Vv rho dm : ℝ) (haa : 0 < aa) (hgg : 0 < gg) (hVv : 0 < Vv) (hrho : 0 < rho) :
    deriv (fun rho ↦ (-π) * (aa ^ 2 - rho ^ 2) * dm / Vv + 2 * π * gg * (rho - aa)) rho = 2 * π * (gg + rho * dm / Vv) := by
  have hder : HasDerivAt (fun rho ↦ (-π) * (aa ^ 2 - rho ^ 2) * dm / Vv + 2 * π * gg * (rho - aa)) _ rho :=
    ((((((hasDerivAt_id' _).fun_pow 2).const_sub (aa ^ 2)).const_mul (-π)).mul_const dm).div_const Vv).fun_add (((hasDerivAt_id' _).sub_const aa).const_mul (2 * π * gg))
  rw [hder.deriv]
  ring

/-- At inner radius zero, where the pore is full, the film's Gibbs energy per unit length equals −π·aa²·(dm + 2·gg·Vv/aa)/Vv. -/
theorem film_energy_of_filled_pore (aa gg Vv dm : ℝ) (haa : 0 < aa) (hgg : 0 < gg) (hVv : 0 < Vv) :
    (-π) * (aa ^ 2 - 0 ^ 2) * dm / Vv + 2 * π * gg * (0 - aa) = (-π) * aa ^ 2 * (dm + 2 * gg * Vv / aa) / Vv := by
  field_simp
  ring

/-- For dm = −gg·Vv/rho, which makes rho a stationary point of the film's Gibbs energy per unit length, that energy equals π·gg·(aa − rho)²/rho. -/
theorem film_energy_at_stationary_radius (aa gg Vv rho : ℝ) (haa : 0 < aa) (hgg : 0 < gg) (hVv : 0 < Vv) (hrho : 0 < rho) :
    (-π) * (aa ^ 2 - rho ^ 2) * ((-gg) * Vv / rho) / Vv + 2 * π * gg * (rho - aa) = π * gg * (aa - rho) ^ 2 / rho := by
  field_simp
  ring

/-- The pore filling temperature Tc = Tn·(1 + Ee/Hh) minus the crystal–vapour coexistence temperature (Hh + Ll)/(Hh/Tn + Ll/Tmm) equals (Ee − Ll·(1 − Tc/Tmm))/(Hh/Tn + Ll/Tmm). -/
theorem window_width_with_crystal_on_flat_surface (Tn Hh Ee Ll Tmm : ℝ) (hTn : 0 < Tn) (hHh : 0 < Hh) (hEe : 0 < Ee) (hLl : 0 < Ll)
    (hTmm : 0 < Tmm) :
    Tn * (1 + Ee / Hh) - (Hh + Ll) / (Hh / Tn + Ll / Tmm) = (Ee - Ll * (1 - Tn * (1 + Ee / Hh) / Tmm)) / (Hh / Tn + Ll / Tmm) := by
  field_simp
  ring

end TheCondensationWindowOfAVapour
